import Mathlib

/-!
# Sag and off-angle of a flat-polished GaN wafer with curved lattice planes

A c-plane GaN wafer of diameter ds has a flat front face. Its lattice planes are modelled as spherical caps of radius Rs ≫ ds, concave towards the +z direction of the wafer axis. The in-plane coordinates xs and ys are measured from the wafer centre. To leading order, a lattice plane has height (xs² + ys²)/(2·Rs) above its lowest point; its height at the rim is the sag. The front face is cut at a small off-cut angle ts (in radians) and has height −ts·xs. Up to a constant, the height of the lattice plane relative to the face is therefore (xs² + ys²)/(2·Rs) + ts·xs. For small slopes, the gradient of this relative height is the local off-angle vector. The theorems take all their variables to be positive.
-/

open Real

namespace SagAndOffAngleOfA

/-- The leading-order sag of a lattice plane, Rs·u²/2 with u = ds/(2·Rs), equals ds²/(8·Rs). -/
theorem leading_order_sag_in_terms_of_diameter (Rs ds : ℝ) (hRs : 0 < Rs) (hds : 0 < ds) :
    Rs * (ds / (2 * Rs)) ^ 2 / 2 = ds ^ 2 / (8 * Rs) := by
  field_simp
  ring

/-- The derivative with respect to xs of the lattice plane's height relative to the face is ts + xs/Rs. This is the small-slope off-angle component along the off-cut direction. -/
theorem off_angle_component_along_offcut (xs ys Rs ts : ℝ) (hxs : 0 < xs) (hys : 0 < ys) (hRs : 0 < Rs) (hts : 0 < ts) :
    deriv (fun xs ↦ (xs ^ 2 + ys ^ 2) / (2 * Rs) + ts * xs) xs = ts + xs / Rs := by
  have hder : HasDerivAt (fun xs ↦ (xs ^ 2 + ys ^ 2) / (2 * Rs) + ts * xs) _ xs :=
    ((((hasDerivAt_id' _).fun_pow 2).add_const (ys ^ 2)).div_const (2 * Rs)).fun_add ((hasDerivAt_id' _).const_mul ts)
  rw [hder.deriv]
  ring

/-- The derivative with respect to ys of the lattice plane's height relative to the face is ys/Rs. This small-slope off-angle component, perpendicular to the off-cut direction, does not depend on ts. -/
theorem off_angle_component_perpendicular_to_offcut (xs ys Rs ts : ℝ) (hxs : 0 < xs) (hys : 0 < ys) (hRs : 0 < Rs) (hts : 0 < ts) :
    deriv (fun ys ↦ (xs ^ 2 + ys ^ 2) / (2 * Rs) + ts * xs) ys = ys / Rs := by
  have hder : HasDerivAt (fun ys ↦ (xs ^ 2 + ys ^ 2) / (2 * Rs) + ts * xs) _ ys :=
    ((((hasDerivAt_id' _).fun_pow 2).const_add (xs ^ 2)).div_const (2 * Rs)).add_const (ts * xs)
  rw [hder.deriv]
  ring

end SagAndOffAngleOfA
